import Mathlib

/-!
# Band anticrossing with a resonant impurity level

A host band couples to localized impurity orbitals on randomly chosen sites, as for Bi in GaAs. The premises are a self-energy of first order in the impurity fraction and a sharp impurity level. At each wavevector the electron energies are then those of a two-level model.

In `sum_of_branch_energies`, m is the host band energy at a fixed wavevector and a the energy of the impurity level, both positive. v is the coupling of one impurity orbital to its cell times the square root of the impurity fraction, and sm and sp are the energies of the lower and upper branch.

In `deriv_valence_edge_bi_fraction`, the host valence maximum is at energy zero and the Bi level at −a, so a is its depth. Here v is the coupling itself, without the root, and s is the fraction of anion sites occupied by Bi.
-/

open Real

namespace BandAnticrossingWithAResonantImpurity

/-- The energies of the lower and upper branch add up to the sum of the impurity level and the host band energy. -/
theorem sum_of_branch_energies (m a v sm sp : ℝ) (hm : 0 < m) (ha : 0 < a) (hv : 0 < v)
    (esm : sm = (a + m - √((a - m) ^ 2 + 4 * v ^ 2)) / 2)
    (esp : sp = (a + m + √((a - m) ^ 2 + 4 * v ^ 2)) / 2) :
    sp + sm = a + m := by
  subst esp esm
  ring

/-- The derivative of the valence edge energy (−a + √(a² + 4v²s))/2 with respect to the Bi fraction s is v²/√(a² + 4v²s). -/
theorem deriv_valence_edge_bi_fraction (a v s : ℝ) (ha : 0 < a) (hv : 0 < v) (hs : 0 < s) :
    deriv (fun s ↦ ((-a) + √(a ^ 2 + 4 * v ^ 2 * s)) / 2) s = v ^ 2 / √(a ^ 2 + 4 * v ^ 2 * s) := by
  have hder : HasDerivAt (fun s ↦ ((-a) + √(a ^ 2 + 4 * v ^ 2 * s)) / 2) _ s :=
    (((((hasDerivAt_id' _).const_mul (4 * v ^ 2)).const_add (a ^ 2)).sqrt (by positivity)).const_add (-a)).div_const 2
  rw [hder.deriv]
  ring

end BandAnticrossingWithAResonantImpurity
